import Mathlib

/-!
# Parabolic conductance of an asymmetric tunnel barrier

Electrons tunnel between two metal electrodes through an insulator of thickness d. The premises are a linear barrier potential, WKB transmission with prefactor 1, a single mass m, conserved parallel momentum, zero temperature and band bottoms at −∞.

The barrier heights, each measured from the adjacent Fermi level, have mean phi and difference dphi (electrode 2 minus electrode 1). The energy v = eV belongs to the potential V of electrode 2 relative to electrode 1, with e > 0. Further, A0 = 4√(2m)·d/(3ħ), lam = 2d√(2m·phi)/ħ = (3/2)·A0·√phi and s = dphi/phi.

For small s and large lam, the conductance per area G = dJ/dV, with J the current density, follows to second order in w = v/phi the parabola G(V)/G(0) = 1 − lam·s·w/24 + lam²·w²/32. Its minimum lies at w = 2s/(3·lam).
-/

open Real

namespace ParabolicConductanceOfAnAsymmetricTunnel

/-- With lam = (3/2)·A0·√phi, s = dphi/phi and w = v/phi, the conductance parabola takes the form 1 − A0·dphi·v/(16·phi^(3/2)) + 9·A0²·v²/(128·phi). The statement is for positive v and dphi. -/
theorem conductance_parabola_in_barrier_parameters (phi v A0 dphi : ℝ) (hphi : 0 < phi) (hv : 0 < v) (hA0 : 0 < A0) (hdphi : 0 < dphi) :
    1 - 3 * A0 * √phi / 2 * (dphi / phi) * (v / phi) / 24 + (3 * A0 * √phi / 2) ^ 2 * (v / phi) ^ 2 / 32 = 1 - A0 * dphi * v / (16 * (√phi) ^ 3) + 9 * A0 ^ 2 * v ^ 2 / (128 * phi) := by
  grind

/-- At w = 2s/(3·lam), the conductance parabola has the value 1 − s²/72, for positive s and lam. -/
theorem conductance_parabola_value_at_minimum (lam s : ℝ) (hlam : 0 < lam) (hs : 0 < s) :
    1 - lam * s * (2 * s / (3 * lam)) / 24 + lam ^ 2 * (2 * s / (3 * lam)) ^ 2 / 32 = 1 - s ^ 2 / 72 := by
  field_simp
  ring

end ParabolicConductanceOfAnAsymmetricTunnel
